import Mathlib

/-!
# Intact fraction of the altered surface layer of a polyimide film under argon cluster ions

Argon cluster ions erode a polyimide film and damage part of the material they leave behind. The damaged material lies in an altered surface layer of constant thickness d, which follows the receding surface and takes in intact film from below. The removed material has the mean composition of this layer. Damage is irreversible, and damaged repeat units keep their volume.

n is the number of repeat units per volume, intact and damaged together. Y is the mean number of repeat units, intact or damaged, removed per cluster ion, and s is the cross-section for damage that remains in the layer. F is the fluence, in cluster ions per area. cF is the intact fraction of the layer at fluence F, css its steady value, and F0 the fluence over which the difference cF − css falls by a factor e. n, d, Y and s do not change with fluence.
-/

open Real

namespace IntactFractionOfTheAlteredSurface

/-- The exponential course of the intact fraction satisfies the balance of the altered layer: the number of intact units per area changes with fluence at the rate of supply Y, minus removal Y·cF, minus damage n·d·s·cF. -/
theorem intact_fraction_satisfies_layer_balance (n d Y s F F0 css cF : ℝ) (hn : 0 < n) (hd : 0 < d) (hY : 0 < Y) (hs : 0 < s)
    (hF : 0 < F) (eF0 : F0 = n * d / (Y + n * d * s)) (ecss : css = Y / (Y + n * d * s))
    (ecF : cF = css + (1 - css) * exp ((-F) / F0)) :
    n * d * deriv (fun F ↦ Y / (Y + n * d * s) + (1 - Y / (Y + n * d * s)) * exp ((-F) / (n * d / (Y + n * d * s)))) F = Y - Y * cF - n * d * s * cF := by
  subst ecF ecss eF0
  have hder : HasDerivAt (fun F ↦ Y / (Y + n * d * s) + (1 - Y / (Y + n * d * s)) * exp ((-F) / (n * d / (Y + n * d * s)))) _ F :=
    (((hasDerivAt_id' _).fun_neg.div_const (n * d / (Y + n * d * s))).exp.const_mul (1 - Y / (Y + n * d * s))).const_add (Y / (Y + n * d * s))
  rw [hder.deriv]
  field_simp
  ring

/-- At zero fluence, the exponential course gives an intact fraction of 1. -/
theorem layer_intact_at_zero_fluence (n d Y s : ℝ) (hn : 0 < n) (hd : 0 < d) (hY : 0 < Y) (hs : 0 < s) :
    Y / (Y + n * d * s) + (1 - Y / (Y + n * d * s)) * exp ((-0) / (n * d / (Y + n * d * s))) = 1 := by
  norm_num

/-- The depth eroded during the fluence F0 equals the thickness of the altered layer times its steady intact fraction. -/
theorem depth_eroded_during_fluence_constant (n d Y s F0 css : ℝ) (hn : 0 < n) (hd : 0 < d) (hY : 0 < Y) (hs : 0 < s)
    (eF0 : F0 = n * d / (Y + n * d * s)) (ecss : css = Y / (Y + n * d * s)) :
    Y * F0 / n = d * css := by
  subst ecss eF0
  field_simp

/-- In the steady state, Y²/(Y + n·d·s) intact repeat units are removed per cluster ion on average. The logarithmic slope of this number with respect to Y, at fixed n, d and s, is 2 − css. -/
theorem log_slope_of_steady_intact_removal_in_yield (n d Y s css : ℝ) (hn : 0 < n) (hd : 0 < d) (hY : 0 < Y) (hs : 0 < s)
    (ecss : css = Y / (Y + n * d * s)) :
    Y * deriv (fun Y ↦ log (Y ^ 2 / (Y + n * d * s))) Y = 2 - css := by
  subst ecss
  have hder : HasDerivAt (fun Y ↦ log (Y ^ 2 / (Y + n * d * s))) _ Y :=
    (((hasDerivAt_id' _).fun_pow 2).fun_div ((hasDerivAt_id' _).add_const (n * d * s)) (by positivity)).log (by positivity)
  rw [hder.deriv]
  field_simp
  ring

/-- The steady intact fraction divided by the fluence constant F0 equals Y/(n·d), the renewal rate of the altered layer per unit fluence. -/
theorem renewal_rate_from_steady_fraction_and_fluence_constant (n d Y s F0 css : ℝ) (hn : 0 < n) (hd : 0 < d) (hY : 0 < Y) (hs : 0 < s)
    (eF0 : F0 = n * d / (Y + n * d * s)) (ecss : css = Y / (Y + n * d * s)) :
    css / F0 = Y / (n * d) := by
  subst ecss eF0
  field_simp

/-- The steady damaged fraction 1 − css divided by the fluence constant F0 equals the damage cross-section s. -/
theorem damage_cross_section_from_steady_fraction_and_fluence_constant (n d Y s F0 css : ℝ) (hn : 0 < n) (hd : 0 < d) (hY : 0 < Y) (hs : 0 < s)
    (eF0 : F0 = n * d / (Y + n * d * s)) (ecss : css = Y / (Y + n * d * s)) :
    (1 - css) / F0 = s := by
  subst ecss eF0
  field_simp
  ring

end IntactFractionOfTheAlteredSurface
